import Mathlib

/-!
# Oxide sphere growth in silicon: inferring diffusivity and interface concentration from two wafers

An isolated oxide sphere grows in oxygen-supersaturated silicon at rest, with a quasi-steady oxygen field. The oxygen diffusivity Dd and the oxygen concentrations Co (far away), Ci (in silicon at the interface) and Cp (inside the oxide) are constant. Here q is the sphere's radius, x the distance from its centre, q0 the initial radius, qt the radius at time t, and w = (Co − Ci)/(Cp − Ci). The squared radius grows linearly in time with slope 2·Dd·w.

Two wafers share Dd, Ci and Cp but have far-field concentrations Cx and Cy. Their model slopes are ga and gb, and their slopes obtained from measured radii are ka and kb, respectively. The diffusivity and interface concentration inferred from ka and kb are fd and fi; f is a common error factor on Cx and Cy.
-/

open Real

namespace OxideSphereGrowthInSiliconInferring

/-- The quasi-steady oxygen profile Co − (Co − Ci)·q/x has radial gradient (Co − Ci)/q at the interface x = q. -/
theorem oxygen_gradient_at_interface (q Co Ci : ℝ) (hq : 0 < q) (hCo : 0 < Co) (hCi : 0 < Ci) :
    deriv (fun x ↦ Co - (Co - Ci) * q / x) q = (Co - Ci) / q := by
  have hder : HasDerivAt (fun x ↦ Co - (Co - Ci) * q / x) _ q :=
    ((hasDerivAt_const _ ((Co - Ci) * q)).fun_div (hasDerivAt_id' _) (by positivity)).const_sub Co
  rw [hder.deriv]
  field_simp
  ring

/-- A radius following the parabolic law qt = √(q0² + 2·Dd·w·t) grows at the rate Dd·w/qt. -/
theorem growth_rate_of_parabolic_law (q0 Dd w t qt : ℝ) (hq0 : 0 < q0) (hDd : 0 < Dd) (hw : 0 < w) (ht : 0 < t)
    (eqt : qt = √(q0 ^ 2 + 2 * Dd * w * t)) :
    deriv (fun t ↦ √(q0 ^ 2 + 2 * Dd * w * t)) t = Dd * w / qt := by
  subst eqt
  have hder : HasDerivAt (fun t ↦ √(q0 ^ 2 + 2 * Dd * w * t)) _ t :=
    (((hasDerivAt_id' _).const_mul (2 * Dd * w)).const_add (q0 ^ 2)).sqrt (by positivity)
  rw [hder.deriv]
  ring

/-- If the two wafers have distinct model slopes ga and gb, the combination (Cy·ga − Cx·gb)/(ga − gb) equals the interface concentration Ci. -/
theorem interface_concentration_from_two_slopes (Dd Ci Cp Cx Cy ga gb : ℝ) (hDd : 0 < Dd) (hCi : 0 < Ci) (hCp : 0 < Cp) (hCx : 0 < Cx)
    (hCy : 0 < Cy) (hne : Cp - Ci ≠ 0) (hne1 : ga - gb ≠ 0)
    (ega : ga = 2 * Dd * (Cx - Ci) / (Cp - Ci)) (egb : gb = 2 * Dd * (Cy - Ci) / (Cp - Ci)) :
    (Cy * ga - Cx * gb) / (ga - gb) = Ci := by
  subst egb ega
  grind

/-- For two wafers with different oxygen contents and model slopes ga and gb, the combination (ga·(Cp − Cy) − gb·(Cp − Cx))/(2·(Cx − Cy)) equals the diffusivity Dd. -/
theorem diffusivity_from_two_slopes (Dd Ci Cp Cx Cy ga gb : ℝ) (hDd : 0 < Dd) (hCi : 0 < Ci) (hCp : 0 < Cp) (hCx : 0 < Cx)
    (hCy : 0 < Cy) (hne : Cp - Ci ≠ 0) (hne1 : 2 * (Cx - Cy) ≠ 0)
    (ega : ga = 2 * Dd * (Cx - Ci) / (Cp - Ci)) (egb : gb = 2 * Dd * (Cy - Ci) / (Cp - Ci)) :
    (ga * (Cp - Cy) - gb * (Cp - Cx)) / (2 * (Cx - Cy)) = Dd := by
  subst egb ega
  grind

/-- The derivative of the inferred interface concentration (Cy·ka − Cx·kb)/(ka − kb) with respect to the first wafer's slope ka is (Cx − Cy)·kb/(ka − kb)². -/
theorem inferred_interface_concentration_deriv_first_slope (Cx Cy ka kb : ℝ) (hCx : 0 < Cx) (hCy : 0 < Cy) (hka : 0 < ka) (hkb : 0 < kb)
    (hne : ka - kb ≠ 0) (hne1 : (ka - kb) ^ 2 ≠ 0) :
    deriv (fun ka ↦ (Cy * ka - Cx * kb) / (ka - kb)) ka = (Cx - Cy) * kb / (ka - kb) ^ 2 := by
  have hder : HasDerivAt (fun ka ↦ (Cy * ka - Cx * kb) / (ka - kb)) _ ka :=
    (((hasDerivAt_id' _).const_mul Cy).sub_const (Cx * kb)).fun_div ((hasDerivAt_id' _).sub_const kb) hne
  rw [hder.deriv]
  ring

/-- The derivative of the inferred interface concentration (Cy·ka − Cx·kb)/(ka − kb) with respect to the second wafer's slope kb is −(Cx − Cy)·ka/(ka − kb)². -/
theorem inferred_interface_concentration_deriv_second_slope (Cx Cy ka kb : ℝ) (hCx : 0 < Cx) (hCy : 0 < Cy) (hka : 0 < ka) (hkb : 0 < kb)
    (hne : ka - kb ≠ 0) (hne1 : (ka - kb) ^ 2 ≠ 0) :
    deriv (fun kb ↦ (Cy * ka - Cx * kb) / (ka - kb)) kb = (-(Cx - Cy)) * ka / (ka - kb) ^ 2 := by
  have hder : HasDerivAt (fun kb ↦ (Cy * ka - Cx * kb) / (ka - kb)) _ kb :=
    (((hasDerivAt_id' _).const_mul Cx).const_sub (Cy * ka)).fun_div ((hasDerivAt_id' _).const_sub ka) hne
  rw [hder.deriv]
  ring

/-- At fixed slopes and far-field concentrations, the derivative of the inferred diffusivity fd with respect to the assumed oxygen concentration Cp in the oxide is fd/(Cp − fi). -/
theorem inferred_diffusivity_deriv_oxide_concentration (Cp Cx Cy ka kb fd fi : ℝ) (hCp : 0 < Cp) (hCx : 0 < Cx) (hCy : 0 < Cy) (hka : 0 < ka)
    (hkb : 0 < kb) (hne : 2 * (Cx - Cy) ≠ 0) (hne1 : ka - kb ≠ 0) (hne2 : Cp - fi ≠ 0)
    (efd : fd = (ka * (Cp - Cy) - kb * (Cp - Cx)) / (2 * (Cx - Cy)))
    (efi : fi = (Cy * ka - Cx * kb) / (ka - kb)) :
    deriv (fun Cp ↦ (ka * (Cp - Cy) - kb * (Cp - Cx)) / (2 * (Cx - Cy))) Cp = fd / (Cp - fi) := by
  subst efi efd
  have hder : HasDerivAt (fun Cp ↦ (ka * (Cp - Cy) - kb * (Cp - Cx)) / (2 * (Cx - Cy))) _ Cp :=
    ((((hasDerivAt_id' _).sub_const Cy).const_mul ka).fun_sub (((hasDerivAt_id' _).sub_const Cx).const_mul kb)).div_const (2 * (Cx - Cy))
  rw [hder.deriv]
  grind

/-- If both far-field concentrations Cx and Cy are multiplied by f, with the slopes and Cp unchanged, the inferred diffusivity fd is multiplied by (Cp − f·fi)/(f·(Cp − fi)). Here fd and fi are the values inferred before the scaling. -/
theorem inferred_diffusivity_under_scaled_oxygen_contents (Cp Cx Cy ka kb f fd fi : ℝ) (hCp : 0 < Cp) (hCx : 0 < Cx) (hCy : 0 < Cy) (hka : 0 < ka)
    (hkb : 0 < kb) (hf : 0 < f) (hne : 2 * (Cx - Cy) ≠ 0) (hne1 : ka - kb ≠ 0)
    (hne2 : 2 * f * (Cx - Cy) ≠ 0) (hne3 : f * (Cp - fi) ≠ 0)
    (efd : fd = (ka * (Cp - Cy) - kb * (Cp - Cx)) / (2 * (Cx - Cy)))
    (efi : fi = (Cy * ka - Cx * kb) / (ka - kb)) :
    (ka * (Cp - f * Cy) - kb * (Cp - f * Cx)) / (2 * f * (Cx - Cy)) = fd * (Cp - f * fi) / (f * (Cp - fi)) := by
  subst efi efd
  grind

end OxideSphereGrowthInSiliconInferring
